import Mathlib

/-!
# Best focus of a grating image under primary spherical aberration

A lens images a grating of equal lines and spaces and pitch p under coherent on-axis illumination, in scalar, paraxial theory. Only the orders 0 and ±1 pass. Here ls is the vacuum wavelength, As the numerical aperture, ns the image-space refractive index, and r = ls/(p·As) the normalised pupil radius of the first orders. The wavefront aberration, as added optical path at pupil radius ρ, is W(ρ) = cs·(6ρ⁴ − 6ρ² + 1); bd is the coefficient of an added defocus term bd·ρ². All these quantities are taken positive. The coordinate u is the signed axial distance from the nominal image plane, increasing away from the lens.

With ΔW = W(r) − W(0), the first orders have phase (2π/ls)·(ΔW − As²·r²·u/(2·ns)) relative to the zero order. Best focus is taken where this phase vanishes, at u = 2·ns·ΔW/(As²·r²).
-/

open Real

namespace BestFocusOfAGratingImage

/-- For primary spherical aberration, the wavefront difference between the first orders and the zero order is W(r) − W(0) = −6·cs·r²·(1 − r²). -/
theorem wavefront_difference_between_first_and_zero_orders (r cs : ℝ) (hr : 0 < r) (hcs : 0 < cs) :
    cs * (6 * r ^ 4 - 6 * r ^ 2 + 1) - cs * (6 * 0 ^ 4 - 6 * 0 ^ 2 + 1) = (-6) * cs * r ^ 2 * (1 - r ^ 2) := by
  ring

/-- The factor r²·(1 − r²) in the wavefront difference falls short of 1/4 by the square (r² − 1/2)². -/
theorem quarter_minus_pupil_factor_eq_square (r : ℝ) (hr : 0 < r) :
    1 / 4 - r ^ 2 * (1 - r ^ 2) = (r ^ 2 - 1 / 2) ^ 2 := by
  ring

/-- The paraxial phase of the first orders relative to the zero order equals −2π·(u − z_b)/z_T, with best focus z_b = −12·ns·cs·(1 − r²)/As² and axial period z_T = 2·ns·ls/(As²·r²). -/
theorem relative_phase_in_terms_of_best_focus_and_period (r cs ns As ls u : ℝ) (hr : 0 < r) (hcs : 0 < cs) (hns : 0 < ns) (hAs : 0 < As)
    (hls : 0 < ls) :
    2 * π / ls * ((-6) * cs * r ^ 2 * (1 - r ^ 2) - As ^ 2 * r ^ 2 * u / (2 * ns)) = (-2) * π * (u + 12 * ns * cs * (1 - r ^ 2) / As ^ 2) / (2 * ns * ls / (As ^ 2 * r ^ 2)) := by
  field_simp
  ring

/-- Adding the defocus contribution bd·r² to the wavefront difference moves best focus from −12·ns·cs·(1 − r²)/As² by 2·ns·bd/As². This displacement does not depend on r, and hence not on the pitch. -/
theorem defocus_shifts_best_focus_independently_of_pitch (r cs ns As bd : ℝ) (hr : 0 < r) (hcs : 0 < cs) (hns : 0 < ns) (hAs : 0 < As)
    (hbd : 0 < bd) :
    2 * ns * ((-6) * cs * r ^ 2 * (1 - r ^ 2) + bd * r ^ 2) / (As ^ 2 * r ^ 2) = (-12) * ns * cs * (1 - r ^ 2) / As ^ 2 + 2 * ns * bd / As ^ 2 := by
  field_simp
  ring

end BestFocusOfAGratingImage
